import Mathlib

/-!
# Step error and noise in a finite-field polarizability

A polarizability is estimated from self-consistent-field energies at static fields 0 and ±w, in atomic units. The energy is expanded through sixth order:

E(w) = En0 − dip0·w − al·w²/2 − be·w³/6 − ga·w⁴/24 − de·w⁵/120 − ep·w⁶/720.

Here En0 is the zero-field energy, dip0 the zero-field dipole moment, al the polarizability, and be, ga, de, ep the first to fourth hyperpolarizabilities. Eser denotes E(w), and aEser is the three-energy estimate −[E(w) + E(−w) − 2E(0)]/w².

If each energy has an error of magnitude at most dd, the estimate can be wrong by 4·dd/w². Adding the leading step error ga·w²/12 gives the worst-case error to that order.

The theorems take the step w, the noise bound dd and every expansion coefficient that appears, including En0, to be positive.
-/

open Real

namespace StepErrorAndNoiseInA

/-- For an energy that is a sixth-order polynomial in the field, the three-energy estimate with step w equals the polarizability al plus the step error ga·w²/12 + ep·w⁴/360. -/
theorem three_energy_polarizability_estimate_for_sixth_order_energy (w al be ga de ep En0 dip0 Eser aEser : ℝ) (hw : 0 < w) (hal : 0 < al) (hbe : 0 < be)
    (hga : 0 < ga) (hde : 0 < de) (hep : 0 < ep) (hEn0 : 0 < En0) (hdip0 : 0 < dip0)
    (eEser : Eser = En0 - dip0 * w - al * w ^ 2 / 2 - be * w ^ 3 / 6 - ga * w ^ 4 / 24 - de * w ^ 5 / 120 - ep * w ^ 6 / 720)
    (eaEser : aEser = (-(Eser + (En0 - dip0 * (-w) - al * (-w) ^ 2 / 2 - be * (-w) ^ 3 / 6 - ga * (-w) ^ 4 / 24 - de * (-w) ^ 5 / 120 - ep * (-w) ^ 6 / 720) - 2 * En0)) / w ^ 2) :
    aEser = al + ga * w ^ 2 / 12 + ep * w ^ 4 / 360 := by
  subst eaEser eEser
  field_simp
  ring

/-- The worst-case error ga·w²/12 + 4·dd/w², the sum of the leading step error and the noise term, has the derivative ga·w/6 − 8·dd/w³ with respect to the field step w. -/
theorem derivative_of_worst_case_error_with_respect_to_step (w ga dd : ℝ) (hw : 0 < w) (hga : 0 < ga) (hdd : 0 < dd) :
    deriv (fun w ↦ ga * w ^ 2 / 12 + 4 * dd / w ^ 2) w = ga * w / 6 - 8 * dd / w ^ 3 := by
  have hder : HasDerivAt (fun w ↦ ga * w ^ 2 / 12 + 4 * dd / w ^ 2) _ w :=
    ((((hasDerivAt_id' _).fun_pow 2).const_mul ga).div_const 12).fun_add ((hasDerivAt_const _ (4 * dd)).fun_div ((hasDerivAt_id' _).fun_pow 2) (by positivity))
  rw [hder.deriv]
  field_simp
  ring

end StepErrorAndNoiseInA
